import Mathlib

/-!
# Charge balance during a spark and parallel leak paths of an isolated conductor

A charged conductor with constant capacitance Cs loses charge to ground through a constant ohmic leak resistance Rs. During a spark it also loses charge through the spark channel and receives no charging current. Conservation of charge then gives Cs·dV/dt = −j − V/Rs, where V is the potential measured from ground and j is the spark current. Here the channel is taken to be a constant resistance rs, so that j = V/rs. The time t is counted from the start of the spark, and V1 is the potential at that moment.

The leak to ground may consist of two parallel paths with resistances Ra and Rc, such as an insulating support and a bonding connection. Both paths have the same potential across them, so their conductances add. All quantities are positive.
-/

open Real

namespace ChargeBalanceDuringASparkAnd

/-- For t > 0, the potential V(t) = V1·exp(−t·(1/rs + 1/Rs)/Cs) satisfies the charge balance Cs·dV/dt = −V/rs − V/Rs for discharge through the spark channel and the leak. -/
theorem exponential_decay_satisfies_spark_charge_balance (t Cs Rs rs V1 : ℝ) (ht : 0 < t) (hCs : 0 < Cs) (hRs : 0 < Rs) (hrs : 0 < rs)
    (hV1 : 0 < V1) :
    Cs * deriv (fun t ↦ V1 * exp ((-t) * (1 / rs + 1 / Rs) / Cs)) t = (-V1) * exp ((-t) * (1 / rs + 1 / Rs) / Cs) / rs - V1 * exp ((-t) * (1 / rs + 1 / Rs) / Cs) / Rs := by
  have hder : HasDerivAt (fun t ↦ V1 * exp ((-t) * (1 / rs + 1 / Rs) / Cs)) _ t :=
    (((hasDerivAt_id' _).fun_neg.mul_const (1 / rs + 1 / Rs)).div_const Cs).exp.const_mul V1
  rw [hder.deriv]
  field_simp
  ring

/-- The combined resistance 1/(1/Ra + 1/Rc) of two parallel paths to ground equals Ra·Rc/(Ra + Rc). -/
theorem parallel_leak_resistance_eq_product_over_sum (Ra Rc : ℝ) (hRa : 0 < Ra) (hRc : 0 < Rc) :
    1 / (1 / Ra + 1 / Rc) = Ra * Rc / (Ra + Rc) := by
  field_simp
  ring

end ChargeBalanceDuringASparkAnd
